import Mathlib

/-!
# Spin tune in purely magnetic and purely electric rings

A particle with mass m, charge q, magnetic anomaly an and no electric dipole moment circles the z axis in an axial magnetic field Bs and an inward radial electric field Es (SI units). The speed of light is cs, u is the momentum divided by m·cs, g = √(1 + u²) is the Lorentz factor, and β = u/√(1 + u²). The quantities u, q, m, cs and an are positive.

Two angular frequencies about z are taken as premises. Radial force balance gives the orbital frequency

ω_c = (q/(g·m))·(Es/(β·cs) − Bs),

assumed nonzero. Time-dilated Larmor precession plus Thomas precession gives the spin frequency

ω_s = −(1 + an)(q/m)(Bs − β·Es/cs) − (g − 1)ω_c.

The spin tune (ω_s − ω_c)/ω_c counts spin turns relative to the velocity per revolution. Both theorems write it out with one field set to zero.
-/

open Real

namespace SpinTuneInPurelyMagneticAnd

/-- In a purely magnetic ring (Es = 0), the spin tune (ω_s − ω_c)/ω_c equals an·g, the anomaly times the Lorentz factor. -/
theorem magnetic_ring_spin_tune (u q m cs an Bs g : ℝ) (hu : 0 < u) (hq : 0 < q) (hm : 0 < m) (hcs : 0 < cs)
    (han : 0 < an) (hne : q / (√(1 + u ^ 2) * m) * (0 / (u / √(1 + u ^ 2) * cs) - Bs) ≠ 0)
    (eg : g = √(1 + u ^ 2)) :
    ((-(1 + an)) * q / m * (Bs - u / √(1 + u ^ 2) * 0 / cs) - (√(1 + u ^ 2) - 1) * (q / (√(1 + u ^ 2) * m) * (0 / (u / √(1 + u ^ 2) * cs) - Bs)) - q / (√(1 + u ^ 2) * m) * (0 / (u / √(1 + u ^ 2) * cs) - Bs)) / (q / (√(1 + u ^ 2) * m) * (0 / (u / √(1 + u ^ 2) * cs) - Bs)) = an * g := by
  subst eg
  grind

/-- In a purely electric ring (Bs = 0), the spin tune (ω_s − ω_c)/ω_c equals (an·u² − 1)/g. -/
theorem electric_ring_spin_tune (u q m cs an Es g : ℝ) (hu : 0 < u) (hq : 0 < q) (hm : 0 < m) (hcs : 0 < cs)
    (han : 0 < an) (hne : q / (√(1 + u ^ 2) * m) * (Es / (u / √(1 + u ^ 2) * cs) - 0) ≠ 0)
    (eg : g = √(1 + u ^ 2)) :
    ((-(1 + an)) * q / m * (0 - u / √(1 + u ^ 2) * Es / cs) - (√(1 + u ^ 2) - 1) * (q / (√(1 + u ^ 2) * m) * (Es / (u / √(1 + u ^ 2) * cs) - 0)) - q / (√(1 + u ^ 2) * m) * (Es / (u / √(1 + u ^ 2) * cs) - 0)) / (q / (√(1 + u ^ 2) * m) * (Es / (u / √(1 + u ^ 2) * cs) - 0)) = (an * u ^ 2 - 1) / g := by
  subst eg
  grind

end SpinTuneInPurelyMagneticAnd
